import Mathlib

/-!
# Elastic term in the swelling of a laterally clamped crosslinked film

A crosslinked polymer film bonded to a wafer takes up solvent vapour. Its area is fixed, so it swells only in thickness. Here vd is the volume of the dry film, gg the shear modulus of the dry network, vv the volume of one solvent molecule, and nn the number of absorbed solvent molecules, treated as a real variable. Volumes are assumed additive, so the ratio of swollen to dry thickness is λ = 1 + nn·vv/vd = 1/φ, where φ is the polymer volume fraction. The network is assumed rubberlike, with elastic energy (gg/2)(λ² − 1 − 2 ln λ) per unit dry volume. The derivative of the film's elastic energy with respect to nn is the elastic contribution to the solvent's chemical potential. The symbol p is the solvent volume fraction, p = 1 − φ, and log is the natural logarithm.
-/

open Real

namespace ElasticTermInTheSwellingOf

/-- For positive nn, vv, vd and gg, the derivative of the clamped film's elastic energy vd·(gg/2)(λ² − 1 − 2 ln λ) with respect to the number nn of solvent molecules is gg·vv·(λ − 1/λ), where λ = (vd + nn·vv)/vd. -/
theorem deriv_elastic_energy_wrt_solvent_number (nn vv vd gg : ℝ) (hnn : 0 < nn) (hvv : 0 < vv) (hvd : 0 < vd) (hgg : 0 < gg) :
    deriv (fun nn ↦ vd * gg / 2 * ((1 + nn * vv / vd) ^ 2 - 1 - 2 * log (1 + nn * vv / vd))) nn = gg * vv * ((vd + nn * vv) / vd - vd / (vd + nn * vv)) := by
  have hder : HasDerivAt (fun nn ↦ vd * gg / 2 * ((1 + nn * vv / vd) ^ 2 - 1 - 2 * log (1 + nn * vv / vd))) _ nn :=
    (((((((hasDerivAt_id' _).mul_const vv).div_const vd).const_add 1).fun_pow 2).sub_const 1).fun_sub ((((((hasDerivAt_id' _).mul_const vv).div_const vd).const_add 1).log (by positivity)).const_mul 2)).const_mul (vd * gg / 2)
  rw [hder.deriv]
  grind

/-- For a solvent fraction p > 0 with p ≠ 1 and polymer fraction φ = 1 − p, the factor 1/φ − φ of the elastic term equals p(2 − p)/(1 − p). -/
theorem elastic_factor_in_terms_of_solvent_fraction (p : ℝ) (hp : 0 < p) (hne : 1 - p ≠ 0) :
    1 / (1 - p) - (1 - p) = p * (2 - p) / (1 - p) := by
  field_simp
  ring

end ElasticTermInTheSwellingOf
